import Mathlib

/-!
# Flip time of an SRAM cell near its stability limit: steps toward the first correction to Kramers' rate

Near a limit where an SRAM cell's stored state merges with a saddle, a slow coordinate x obeys dx/dt = mu − a·x² + ξ, with mu, a > 0 and Gaussian white noise ξ of correlation 2D·δ(t−t′). The potential is U(x) = a·x³/3 − mu·x, and B = 4·mu^(3/2)/(3√a·D) is the barrier height divided by D. Kramers' flip rate, valid for B ≫ 1, is Γ₀ = √(a·mu)·exp(−B)/π. The mean flip time τ = K(B)/Γ₀ is a double integral over two positions with midpoint m and separation r. Laplace's method expands K in moments of a centred Gaussian variable ε of variance 1/(3B). The coefficient mu is proportional to the supply margin ΔV above the retention voltage, with a and D fixed. In the last theorem, w is ΔV divided by a reference margin, and B is taken at that reference.
-/

open Real

namespace FlipTimeOfAnSramCell

/-- The difference of the cubic potential between two positions with midpoint m and separation r is U(m + r/2) − U(m − r/2) = a·r·m² + a·r³/12 − mu·r. -/
theorem potential_difference_in_midpoint_and_separation (mu a r m : ℝ) (hmu : 0 < mu) (ha : 0 < a) (hr : 0 < r) :
    a * (m + r / 2) ^ 3 / 3 - mu * (m + r / 2) - (a * (m - r / 2) ^ 3 / 3 - mu * (m - r / 2)) = a * r * m ^ 2 + a * r ^ 3 / 12 - mu * r := by
  ring

/-- The function B·w^(3/2) − (ln w)/2, which is ln(1/Γ₀) up to an additive constant, has derivative (3B − 1)/2 with respect to the relative supply margin w at w = 1. -/
theorem slope_of_log_kramers_time_in_relative_margin (B : ℝ) (hB : 0 < B) :
    deriv (fun w ↦ B * (√w) ^ 3 - log w / 2) 1 = (3 * B - 1) / 2 := by
  have hder : HasDerivAt (fun w ↦ B * (√w) ^ 3 - log w / 2) _ 1 :=
    ((((hasDerivAt_id' _).sqrt (by positivity)).fun_pow 3).const_mul B).fun_sub (((hasDerivAt_id' _).log (by positivity)).div_const 2)
  rw [hder.deriv]
  ring

end FlipTimeOfAnSramCell
